import Mathlib

/-!
# Bulk photovoltaic effect: output power and efficiency

A crystal without an inversion centre, under steady uniform light, drives a current through a load. Contacts are ohmic and without resistance, diffusion is neglected, and material coefficients do not depend on intensity or field. P is the light intensity inside the crystal, a the absorption coefficient, and a·P the absorbed power per volume. Gl is the Glass coefficient: the short-circuit current density is Gl·a·P. With s the conductivity under illumination and x the load voltage divided by the electrode spacing, the current density is Gl·a·P − s·x. u is the load voltage divided by the open-circuit voltage. Each absorbed photon, of energy w, shifts the elementary charge q by the mean distance Rr along the current and creates one free electron and one free hole. m is the sum of mobility times lifetime for both carriers, and sd the dark conductivity.
-/

open Real

namespace BulkPhotovoltaicEffectOutputPowerAnd

/-- The output power in units of short-circuit current times open-circuit voltage, u(1 − u), equals 1/4 minus the square of u − 1/2. -/
theorem normalized_output_eq_quarter_sub_square (u : ℝ) (hu : 0 < u) :
    u * (1 - u) = 1 / 4 - (u - 1 / 2) ^ 2 := by
  ring

/-- The derivative of the output power per volume with respect to the field x is zero at half the open-circuit field, x = Gl·a·P/(2s). -/
theorem output_power_stationary_at_half_open_circuit_field (Gl a P s : ℝ) (hGl : 0 < Gl) (ha : 0 < a) (hP : 0 < P) (hs : 0 < s) :
    deriv (fun x ↦ x * (Gl * a * P - s * x)) (Gl * a * P / (2 * s)) = 0 := by
  have hder : HasDerivAt (fun x ↦ x * (Gl * a * P - s * x)) _ (Gl * a * P / (2 * s)) :=
    (hasDerivAt_id' _).fun_mul (((hasDerivAt_id' _).const_mul s).const_sub (Gl * a * P))
  rw [hder.deriv]
  field_simp
  ring

/-- At half the open-circuit field, the output power per volume is (Gl·a·P)²/(4s). -/
theorem output_power_at_half_open_circuit_field (Gl a P s : ℝ) (hGl : 0 < Gl) (ha : 0 < a) (hP : 0 < P) (hs : 0 < s) :
    Gl * a * P / (2 * s) * (Gl * a * P - s * (Gl * a * P / (2 * s))) = (Gl * a * P) ^ 2 / (4 * s) := by
  field_simp
  ring

/-- With Glass coefficient q·Rr/w and conductivity sd + q·m·a·P/w, the output per absorbed power at half the open-circuit field equals q·Rr²/(4·m·w) divided by one plus the ratio of dark conductivity to photoconductivity. -/
theorem efficiency_eq_photoconductive_limit_div_one_add_conductivity_ratio (a P Rr m w q sd : ℝ) (ha : 0 < a) (hP : 0 < P) (hRr : 0 < Rr) (hm : 0 < m) (hw : 0 < w)
    (hq : 0 < q) (hsd : 0 < sd) :
    (q * Rr / w) ^ 2 * a * P / (4 * (sd + q * m * a * P / w)) = q * Rr ^ 2 / (4 * m * w) / (1 + sd * w / (q * m * a * P)) := by
  field_simp
  ring

/-- At half the open-circuit field, the Ohmic heating per volume, conductivity times field squared, is (Gl·a·P)²/(4s). -/
theorem ohmic_heating_at_half_open_circuit_field (Gl a P s : ℝ) (hGl : 0 < Gl) (ha : 0 < a) (hP : 0 < P) (hs : 0 < s) :
    s * (Gl * a * P / (2 * s)) ^ 2 = (Gl * a * P) ^ 2 / (4 * s) := by
  field_simp
  ring

end BulkPhotovoltaicEffectOutputPowerAnd
